import Mathlib

/-!
# Detuning and coupling strength in an interference-narrowed predissociated level

Two bound levels with real interaction vs decay into one continuum through energy-independent couplings g1s, g2s > 0. Their widths are Γ₁ = g1s² and Γ₂ = g2s², with sum Γ, written Ts. Level 2 has energy e2s; level 1 lies Δ = Del0s + dels higher, dels being the detuning from the zero-width spacing Del0s. The bright (continuum-coupled) and dark (uncoupled) combinations have mutual coupling W = (g1s·g2s·Δ − vs·(Γ₁−Γ₂))/Γ and energy difference D = ((Γ₁−Γ₂)·Δ + 4·vs·g1s·g2s)/Γ, bright minus dark; D0s is D at zero detuning. To lowest order in W, the narrow eigenstate's width is W²Γ/(D² + Γ²/4). These formulas are taken as given. Multiplying both level widths by s leaves W and D unchanged; ws is |W|, ds is |D|, and gs is the unscaled Γ. Both ts and ss denote the ratio t = s/s*, where s* = 2|D|/Γ.
-/

open Real

namespace DetuningAndCouplingStrengthInAn

/-- When the level spacing is detuned by dels from Del0s = vs·(Γ₁−Γ₂)/(g1s·g2s), the coupling between the bright and dark states is W = g1s·g2s·dels/Γ. -/
theorem bright_dark_coupling_proportional_to_detuning (g1s g2s e2s vs dels Del0s Ts : ℝ) (hg1s : 0 < g1s) (hg2s : 0 < g2s)
    (eDel0s : Del0s = vs * (g1s ^ 2 - g2s ^ 2) / (g1s * g2s)) (eTs : Ts = g1s ^ 2 + g2s ^ 2) :
    (g1s * g2s * (e2s + Del0s + dels - e2s) - vs * (g1s ^ 2 - g2s ^ 2)) / (g1s ^ 2 + g2s ^ 2) = g1s * g2s * dels / Ts := by
  subst eTs eDel0s
  field_simp
  ring

/-- When the level spacing is detuned by dels from Del0s, the bright-minus-dark energy difference is D = D0s + (Γ₁−Γ₂)·dels/Γ, where D0s = vs·Γ/(g1s·g2s). -/
theorem bright_dark_energy_difference_linear_in_detuning (g1s g2s e2s vs dels Ts D0s Del0s : ℝ) (hg1s : 0 < g1s) (hg2s : 0 < g2s)
    (eTs : Ts = g1s ^ 2 + g2s ^ 2) (eD0s : D0s = vs * Ts / (g1s * g2s))
    (eDel0s : Del0s = vs * (g1s ^ 2 - g2s ^ 2) / (g1s * g2s)) :
    ((g1s ^ 2 - g2s ^ 2) * (e2s + Del0s + dels - e2s) + 4 * vs * g1s * g2s) / (g1s ^ 2 + g2s ^ 2) = D0s + (g1s ^ 2 - g2s ^ 2) * dels / Ts := by
  subst eDel0s eD0s eTs
  field_simp
  ring

/-- With both level widths multiplied by s = t·2|D|/Γ, the lowest-order estimate W²·sΓ/(D² + s²Γ²/4) of the narrow width equals (W²/|D|)·2t/(1 + t²), for positive t, |W|, |D| and Γ. -/
theorem narrow_width_estimate_in_terms_of_scale_ratio (ts ws ds gs : ℝ) (hts : 0 < ts) (hws : 0 < ws) (hds : 0 < ds) (hgs : 0 < gs) :
    ws ^ 2 * (ts * 2 * ds / gs) * gs / (ds ^ 2 + (ts * 2 * ds / gs) ^ 2 * gs ^ 2 / 4) = ws ^ 2 / ds * 2 * ts / (1 + ts ^ 2) := by
  field_simp
  ring

/-- The factor 2t/(1 + t²) in the narrow-width estimate takes the same value at a positive ratio t and at its reciprocal 1/t. -/
theorem narrow_width_factor_invariant_under_reciprocal_ratio (ss : ℝ) (hss : 0 < ss) :
    2 * (1 / ss) / (1 + (1 / ss) ^ 2) = 2 * ss / (1 + ss ^ 2) := by
  field_simp
  ring

end DetuningAndCouplingStrengthInAn
